import Mathlib

/-!
# Focus and dose from two shifted Bossung curves

Two lithographic features print at the same signed focus f and relative dose deviation u = (dose − nominal)/nominal. Their widths are modelled as W1 = w0 + gs·u + bs·(f−f1)² and W2 = w0 + gs·u + bs·(f−f2)², with best foci f1, f2 and shared w0 (width at nominal dose and best focus), gs (dose response ∂W1/∂u) and bs (quadratic coefficient, ½·∂²W1/∂f²). Dif is W1−W2, and ds is f2−f1. The numbers p, q are arbitrary width readings of features 1 and 2; Fe is the focus computed from them. V1 is the width of a mismatched feature 1, with w01 and g1 replacing w0 and gs. Calibration exposures at foci fa, fb and dose deviations ua, ub give width differences Da, Db (feature 1 minus feature 2) and slope Kc = (Db−Da)/(fb−fa). Denominators are assumed nonzero.
-/

open Real

namespace FocusAndDoseFromTwoShifted

/-- The width difference of the two matched features equals 2·bs·(f2 − f1) times the signed distance of the focus from the midpoint of the two best foci. -/
theorem width_difference_linear_in_focus (f u f1 f2 w0 gs bs W1 W2 Dif : ℝ) (eW1 : W1 = w0 + gs * u + bs * (f - f1) ^ 2)
    (eW2 : W2 = w0 + gs * u + bs * (f - f2) ^ 2) (eDif : Dif = W1 - W2) :
    Dif = 2 * bs * (f2 - f1) * (f - (f1 + f2) / 2) := by
  subst eDif eW2 eW1
  ring

/-- At fixed focus, the derivative of the width difference with respect to the dose deviation is zero. -/
theorem width_difference_dose_derivative_zero (f u f1 f2 w0 gs bs : ℝ) :
    deriv (fun u ↦ w0 + gs * u + bs * (f - f1) ^ 2 - (w0 + gs * u + bs * (f - f2) ^ 2)) u = 0 := by
  have hder : HasDerivAt (fun u ↦ w0 + gs * u + bs * (f - f1) ^ 2 - (w0 + gs * u + bs * (f - f2) ^ 2)) _ u :=
    ((((hasDerivAt_id' _).const_mul gs).const_add w0).add_const (bs * (f - f1) ^ 2)).fun_sub ((((hasDerivAt_id' _).const_mul gs).const_add w0).add_const (bs * (f - f2) ^ 2))
  rw [hder.deriv]
  ring

/-- At fixed dose, the derivative of the width difference with respect to focus is 2·bs·ds at every focus. -/
theorem width_difference_focus_slope (f u f1 f2 w0 gs bs ds : ℝ) (eds : ds = f2 - f1) :
    deriv (fun f ↦ w0 + gs * u + bs * (f - f1) ^ 2 - (w0 + gs * u + bs * (f - f2) ^ 2)) f = 2 * bs * ds := by
  subst eds
  have hder : HasDerivAt (fun f ↦ w0 + gs * u + bs * (f - f1) ^ 2 - (w0 + gs * u + bs * (f - f2) ^ 2)) _ f :=
    (((((hasDerivAt_id' _).sub_const f1).fun_pow 2).const_mul bs).const_add (w0 + gs * u)).fun_sub (((((hasDerivAt_id' _).sub_const f2).fun_pow 2).const_mul bs).const_add (w0 + gs * u))
  rw [hder.deriv]
  ring

/-- The midpoint of the best foci plus the width difference divided by 2·bs·(f2 − f1) equals the focus, at any dose. -/
theorem focus_recovered_from_width_difference (f u f1 f2 w0 gs bs W1 W2 : ℝ) (hne : 2 * bs * (f2 - f1) ≠ 0)
    (eW1 : W1 = w0 + gs * u + bs * (f - f1) ^ 2) (eW2 : W2 = w0 + gs * u + bs * (f - f2) ^ 2) :
    (f1 + f2) / 2 + (W1 - W2) / (2 * bs * (f2 - f1)) = f := by
  subst eW2 eW1
  grind

/-- For any two width readings, with the focus computed from their difference, solving either feature's width equation for the dose deviation gives the same value. -/
theorem dose_estimates_from_both_features_agree (f1 f2 w0 gs bs p q ds Fe : ℝ) (hne : 2 * bs * ds ≠ 0) (hne1 : gs ≠ 0)
    (eds : ds = f2 - f1) (eFe : Fe = (f1 + f2) / 2 + (p - q) / (2 * bs * ds)) :
    (p - w0 - bs * (Fe - f1) ^ 2) / gs = (q - w0 - bs * (Fe - f2) ^ 2) / gs := by
  subst eFe eds
  grind

/-- Subtracting w0, bs·(f2 − f1)²/4 and (W1 − W2)²/(4·bs·(f2 − f1)²) from the mean of the two widths and dividing by the dose response gives the dose deviation. -/
theorem dose_recovered_from_mean_and_difference (f u f1 f2 w0 gs bs W1 W2 : ℝ) (hne : gs ≠ 0) (hne1 : 4 * bs * (f2 - f1) ^ 2 ≠ 0)
    (eW1 : W1 = w0 + gs * u + bs * (f - f1) ^ 2) (eW2 : W2 = w0 + gs * u + bs * (f - f2) ^ 2) :
    ((W1 + W2) / 2 - w0 - bs * (f2 - f1) ^ 2 / 4 - (W1 - W2) ^ 2 / (4 * bs * (f2 - f1) ^ 2)) / gs = u := by
  subst eW2 eW1
  grind

/-- If feature 1 has nominal width w01 and dose response g1 while bs is still shared, the computed focus minus the true focus is (w01 − w0 + (g1 − gs)·u)/(2·bs·ds). -/
theorem focus_error_from_mismatched_features (f u f1 f2 w0 gs bs g1 w01 V1 W2 ds : ℝ) (hne : 2 * bs * (f2 - f1) ≠ 0)
    (hne1 : 2 * bs * ds ≠ 0) (eV1 : V1 = w01 + g1 * u + bs * (f - f1) ^ 2)
    (eW2 : W2 = w0 + gs * u + bs * (f - f2) ^ 2) (eds : ds = f2 - f1) :
    (f1 + f2) / 2 + (V1 - W2) / (2 * bs * (f2 - f1)) - f = (w01 - w0 + (g1 - gs) * u) / (2 * bs * ds) := by
  subst eds eW2 eV1
  grind

/-- The slope of the width difference between two exposures at different focus settings equals 2·bs·ds, even if their doses differ. -/
theorem two_point_calibration_gives_slope (f1 f2 w0 gs bs fa fb ua ub Da Db Kc ds : ℝ) (hne : fb - fa ≠ 0)
    (eDa : Da = w0 + gs * ua + bs * (fa - f1) ^ 2 - (w0 + gs * ua + bs * (fa - f2) ^ 2))
    (eDb : Db = w0 + gs * ub + bs * (fb - f1) ^ 2 - (w0 + gs * ub + bs * (fb - f2) ^ 2))
    (eKc : Kc = (Db - Da) / (fb - fa)) (eds : ds = f2 - f1) :
    Kc = 2 * bs * ds := by
  subst eds eKc eDb eDa
  field_simp
  ring

/-- The zero fa − Da/Kc of the line through the two calibration points is the midpoint of the best foci, whatever the doses of the two exposures. -/
theorem two_point_calibration_gives_midpoint (f1 f2 w0 gs bs fa fb ua ub Da Db Kc : ℝ) (hne : fb - fa ≠ 0) (hne1 : Kc ≠ 0)
    (eDa : Da = w0 + gs * ua + bs * (fa - f1) ^ 2 - (w0 + gs * ua + bs * (fa - f2) ^ 2))
    (eDb : Db = w0 + gs * ub + bs * (fb - f1) ^ 2 - (w0 + gs * ub + bs * (fb - f2) ^ 2))
    (eKc : Kc = (Db - Da) / (fb - fa)) :
    fa - Da / Kc = (f1 + f2) / 2 := by
  subst eKc eDb eDa
  grind

/-- The squares of the partial derivatives of the computed focus with respect to the two width readings add up to 1/(2·bs²·ds²). -/
theorem sum_of_squared_focus_sensitivities (f1 f2 bs p q ds : ℝ) (hne : 2 * bs * (f2 - f1) ≠ 0) (hne1 : 2 * bs ^ 2 * ds ^ 2 ≠ 0)
    (eds : ds = f2 - f1) :
    (deriv (fun p ↦ (f1 + f2) / 2 + (p - q) / (2 * bs * (f2 - f1))) p) ^ 2 + (deriv (fun q ↦ (f1 + f2) / 2 + (p - q) / (2 * bs * (f2 - f1))) q) ^ 2 = 1 / (2 * bs ^ 2 * ds ^ 2) := by
  subst eds
  have hder1 : HasDerivAt (fun p ↦ (f1 + f2) / 2 + (p - q) / (2 * bs * (f2 - f1))) _ p :=
    (((hasDerivAt_id' _).sub_const q).div_const (2 * bs * (f2 - f1))).const_add ((f1 + f2) / 2)
  have hder2 : HasDerivAt (fun q ↦ (f1 + f2) / 2 + (p - q) / (2 * bs * (f2 - f1))) _ q :=
    (((hasDerivAt_id' _).const_sub p).div_const (2 * bs * (f2 - f1))).const_add ((f1 + f2) / 2)
  rw [hder1.deriv, hder2.deriv]
  field_simp
  ring

/-- The dose deviation computed from the mean and difference of the readings has the partial derivative (1/2 − (p − q)/(2·bs·ds²))/gs with respect to the reading p of feature 1. -/
theorem dose_sensitivity_to_first_width (f1 f2 w0 gs bs p q ds : ℝ) (hne : gs ≠ 0) (hne1 : 4 * bs * (f2 - f1) ^ 2 ≠ 0)
    (hne2 : 2 * bs * ds ^ 2 ≠ 0) (eds : ds = f2 - f1) :
    deriv (fun p ↦ ((p + q) / 2 - w0 - bs * (f2 - f1) ^ 2 / 4 - (p - q) ^ 2 / (4 * bs * (f2 - f1) ^ 2)) / gs) p = (1 / 2 - (p - q) / (2 * bs * ds ^ 2)) / gs := by
  subst eds
  have hder : HasDerivAt (fun p ↦ ((p + q) / 2 - w0 - bs * (f2 - f1) ^ 2 / 4 - (p - q) ^ 2 / (4 * bs * (f2 - f1) ^ 2)) / gs) _ p :=
    ((((((hasDerivAt_id' _).add_const q).div_const 2).sub_const w0).sub_const (bs * (f2 - f1) ^ 2 / 4)).fun_sub ((((hasDerivAt_id' _).sub_const q).fun_pow 2).div_const (4 * bs * (f2 - f1) ^ 2))).div_const gs
  rw [hder.deriv]
  field_simp
  ring

end FocusAndDoseFromTwoShifted
